import Mathlib

/-!
# Edge cooling of a heated wafer: expansion of the emission in the temperature deficit

A thin, opaque wafer is held steadily in a lamp-heated chamber. Its two faces together absorb a uniform, temperature-independent power P per unit wafer area. Each face emits εσ times the fourth power of the local temperature per unit area, where ε is the constant emissivity and σ the Stefan–Boltzmann constant. Heat loss at the rim cools the wafer.

In the theorems, T is the uniform absolute temperature the wafer would have without rim loss, fixed by P = 2εσT⁴. The variable x is the local temperature deficit, so the local temperature is T − x. The net power received by the two faces per unit wafer area is then εσ times 2(T⁴ − (T − x)⁴). The theorems give the algebra and calculus steps that linearize this term of the radial heat balance for small deficits.
-/

open Real

namespace EdgeCoolingOfAHeatedWafer

/-- For a positive temperature T and a positive deficit x, the drop in the fourth power of the temperature, T⁴ − (T − x)⁴, equals exactly the linear term 4T³x times the factor 1 − 3x/(2T) + x²/T² − x³/(4T³). -/
theorem fourth_power_drop_expansion_in_deficit (x T : ℝ) (hx : 0 < x) (hT : 0 < T) :
    T ^ 4 - (T - x) ^ 4 = 4 * T ^ 3 * x * (1 - 3 * x / (2 * T) + x ^ 2 / T ^ 2 - x ^ 3 / (4 * T ^ 3)) := by
  field_simp
  ring

/-- For a positive temperature T, the derivative of 2(T⁴ − (T − x)⁴) with respect to the deficit x is 8T³ at x = 0. The differentiated expression is the net power received by the two faces per unit wafer area, divided by εσ. -/
theorem two_face_net_heating_slope_at_zero_deficit (T : ℝ) (hT : 0 < T) :
    deriv (fun x ↦ 2 * (T ^ 4 - (T - x) ^ 4)) 0 = 8 * T ^ 3 := by
  have hder : HasDerivAt (fun x ↦ 2 * (T ^ 4 - (T - x) ^ 4)) _ 0 :=
    ((((hasDerivAt_id' _).const_sub T).fun_pow 4).const_sub (T ^ 4)).const_mul 2
  rw [hder.deriv]
  ring

end EdgeCoolingOfAHeatedWafer
